import Mathlib

/-!
# Tikhonov recovery of a pre-anneal Al profile in AlGaAs

Annealing AlGaAs for time t with constant diffusivity D damps the Al profile's Fourier mode of wavenumber k by g = exp(−Dtk²). The measurement adds noise. Tikhonov regularisation with weight a > 0 estimates the pre-anneal Al deficit below the barrier value, with noise gain g/(g² + a) and recovered fraction g²/(g² + a).

In the Tikhonov cost, x is a mode's trial pre-anneal amplitude and y its measured amplitude, both taken real. In the error spectrum, x and y are the standard deviations of the pre-anneal deficit samples and the noise samples, all independent with zero mean. In the crossover wavenumber √(Lm/(2x + u)), where the recovered fraction is 1/2, Lm = ln(1/a) > 0, x = Dt, and u is the variance of a Gaussian instrument blur, which multiplies g by exp(−k²u/2).
-/

open Real

namespace TikhonovRecoveryOfAPreAnneal

/-- For a positive measured amplitude y, the single-mode Tikhonov cost (gx − y)² + ax² has zero derivative with respect to x at x = gy/(g² + a), the noise gain times the measured amplitude. -/
theorem tikhonov_cost_stationary_at_filtered_amplitude (g a y : ℝ) (hg : 0 < g) (ha : 0 < a) (hy : 0 < y) :
    deriv (fun x ↦ (g * x - y) ^ 2 + a * x ^ 2) (g * y / (g ^ 2 + a)) = 0 := by
  have hder : HasDerivAt (fun x ↦ (g * x - y) ^ 2 + a * x ^ 2) _ (g * y / (g ^ 2 + a)) :=
    ((((hasDerivAt_id' _).const_mul g).sub_const y).fun_pow 2).fun_add (((hasDerivAt_id' _).fun_pow 2).const_mul a)
  rw [hder.deriv]
  field_simp
  ring

/-- The error spectrum divided by the sample spacing, the sum of the unrecovered signal term (1 − g²/(g² + a))²x² and the filtered noise term (g/(g² + a))²y², equals (a²x² + g²y²)/(g² + a)². -/
theorem error_spectrum_as_single_fraction (g a x y : ℝ) (hg : 0 < g) (ha : 0 < a) (hx : 0 < x) (hy : 0 < y) :
    (1 - g ^ 2 / (g ^ 2 + a)) ^ 2 * x ^ 2 + (g / (g ^ 2 + a)) ^ 2 * y ^ 2 = (a ^ 2 * x ^ 2 + g ^ 2 * y ^ 2) / (g ^ 2 + a) ^ 2 := by
  field_simp
  ring

/-- The error spectrum divided by the sample spacing has derivative 2g²(ax² − y²)/(g² + a)³ with respect to the regularisation weight a. -/
theorem error_spectrum_deriv_wrt_regularisation_weight (g a x y : ℝ) (hg : 0 < g) (ha : 0 < a) (hx : 0 < x) (hy : 0 < y) :
    deriv (fun a ↦ (a ^ 2 * x ^ 2 + g ^ 2 * y ^ 2) / (g ^ 2 + a) ^ 2) a = 2 * g ^ 2 * (a * x ^ 2 - y ^ 2) / (g ^ 2 + a) ^ 3 := by
  have hder : HasDerivAt (fun a ↦ (a ^ 2 * x ^ 2 + g ^ 2 * y ^ 2) / (g ^ 2 + a) ^ 2) _ a :=
    ((((hasDerivAt_id' _).fun_pow 2).mul_const (x ^ 2)).add_const (g ^ 2 * y ^ 2)).fun_div (((hasDerivAt_id' _).const_add (g ^ 2)).fun_pow 2) (by positivity)
  rw [hder.deriv]
  field_simp
  ring

/-- The recovered fraction of a mode divided by its value at k = 0, (1 + a)g²/(g² + a), has derivative g²(g² − 1)/(g² + a)² with respect to the regularisation weight a. -/
theorem normalised_recovered_fraction_deriv_wrt_regularisation_weight (g a : ℝ) (hg : 0 < g) (ha : 0 < a) :
    deriv (fun a ↦ (1 + a) * g ^ 2 / (g ^ 2 + a)) a = g ^ 2 * (g ^ 2 - 1) / (g ^ 2 + a) ^ 2 := by
  have hder : HasDerivAt (fun a ↦ (1 + a) * g ^ 2 / (g ^ 2 + a)) _ a :=
    (((hasDerivAt_id' _).const_add 1).mul_const (g ^ 2)).fun_div ((hasDerivAt_id' _).const_add (g ^ 2)) (by positivity)
  rw [hder.deriv]
  ring

/-- At zero blur, the derivative of the crossover wavenumber with respect to the blur variance u equals minus the unblurred crossover wavenumber √(Lm/(2x)) divided by 4x, where x = Dt. -/
theorem crossover_wavenumber_deriv_wrt_blur_variance_at_zero (Lm x : ℝ) (hLm : 0 < Lm) (hx : 0 < x) (hne : 2 * x + 0 ≠ 0) :
    deriv (fun u ↦ √(Lm / (2 * x + u))) 0 = (-√(Lm / (2 * x))) / (4 * x) := by
  have hder : HasDerivAt (fun u ↦ √(Lm / (2 * x + u))) _ 0 :=
    ((hasDerivAt_const _ Lm).fun_div ((hasDerivAt_id' _).const_add (2 * x)) (by positivity)).sqrt (by positivity)
  rw [hder.deriv]
  grind

end TikhonovRecoveryOfAPreAnneal
